import Mathlib

/-!
# Coriolis constants of a threefold symmetric top: a model pyramid, Q-branch spacings and H₃⁺

A threefold symmetric top has Nn atoms, na on its axis, and Nn−2 degenerate vibrations, whose Coriolis constants are taken to sum to na−2+Bs/(2Cs). Bs=ħ²/(2Ix) and Cs=ħ²/(2Iz) are the perpendicular and axial rotational constants. For a harmonic vibration with Coriolis constant zt, the rotational energy is taken as Bs[J(J+1)−kq²]+Cs(kq−zt·lq)². J is the total angular momentum quantum number, kq its axial projection, and lq the vibrational angular momentum quantum number. A line of the fundamental goes from (Jl, kq, lq=0), with energy Elow, to (Ju, kq±1, lq=±1).

A model XY₃ pyramid has three atoms of mass mys on a circle of radius rhs and an apex of mass mxs at height zhs above its centre. Its bond-extension coefficients g₁, g₂, g₃ (for mass-weighted sideways apex, sideways ring and axial ring motion) have squares proportional to 3rhs²/(2mxs), rhs²/(2mys), zhs²/mys.
-/

open Real

namespace CoriolisConstantsOfAThreefoldSymmetric

/-- For the model pyramid, the sideways weight (g₁²+g₂²)/(g₁²+g₂²+g₃²) equals (3/2)mys·rhs² divided by (3/2)mys·rhs² + μ·zhs², which is the expression for Iz/(2Ix). Here μ = 3mxs·mys/(mxs+3mys) is the reduced mass of apex and ring. -/
theorem pyramid_sideways_weight_eq_inertia_ratio (mxs mys rhs zhs : ℝ) (hmxs : 0 < mxs) (hmys : 0 < mys) (hrhs : 0 < rhs) (hzhs : 0 < zhs) :
    (3 * rhs ^ 2 / (2 * mxs) + rhs ^ 2 / (2 * mys)) / (3 * rhs ^ 2 / (2 * mxs) + rhs ^ 2 / (2 * mys) + zhs ^ 2 / mys) = 3 * mys * rhs ^ 2 / 2 / (3 * mys * rhs ^ 2 / 2 + 3 * mxs * mys / (mxs + 3 * mys) * zhs ^ 2) := by
  field_simp
  ring

/-- The sum of mass times squared axial distance from the centre of mass, over the four atoms of the pyramid, equals the reduced mass 3mxs·mys/(mxs+3mys) times zhs². -/
theorem pyramid_axial_second_moment_eq_reduced_mass_mul_height_sq (mxs mys zhs : ℝ) (hmxs : 0 < mxs) (hmys : 0 < mys) (hzhs : 0 < zhs) :
    3 * mys * (mxs * zhs / (mxs + 3 * mys)) ^ 2 + mxs * (zhs - mxs * zhs / (mxs + 3 * mys)) ^ 2 = 3 * mxs * mys / (mxs + 3 * mys) * zhs ^ 2 := by
  field_simp
  ring

/-- For positive Jl and Ju, the rotational energy change in the line from kq to kq+1 with upper-state lq = +1 is Cs(1−zt)² − Bs + Bs[Ju(Ju+1) − Jl(Jl+1)], plus kq times the Q-branch spacing 2[Cs(1−zt) − Bs]. -/
theorem rotational_line_shift_delta_k_plus_one (Bs Cs Jl Ju zt kq Elow : ℝ) (hBs : 0 < Bs) (hCs : 0 < Cs) (hJl : 0 < Jl) (hJu : 0 < Ju)
    (eElow : Elow = Bs * (Jl * (Jl + 1) - kq ^ 2) + Cs * kq ^ 2) :
    Bs * (Ju * (Ju + 1) - (kq + 1) ^ 2) + Cs * (kq + 1 - zt) ^ 2 - Elow = Cs * (1 - zt) ^ 2 - Bs + Bs * (Ju * (Ju + 1) - Jl * (Jl + 1)) + kq * 2 * (Cs * (1 - zt) - Bs) := by
  subst eElow
  ring

/-- For positive Jl and Ju, the rotational energy change in the line from kq to kq−1 with upper-state lq = −1 is Cs(1−zt)² − Bs + Bs[Ju(Ju+1) − Jl(Jl+1)], minus kq times the Q-branch spacing 2[Cs(1−zt) − Bs]. -/
theorem rotational_line_shift_delta_k_minus_one (Bs Cs Jl Ju zt kq Elow : ℝ) (hBs : 0 < Bs) (hCs : 0 < Cs) (hJl : 0 < Jl) (hJu : 0 < Ju)
    (eElow : Elow = Bs * (Jl * (Jl + 1) - kq ^ 2) + Cs * kq ^ 2) :
    Bs * (Ju * (Ju + 1) - (kq - 1) ^ 2) + Cs * (kq - 1 + zt) ^ 2 - Elow = Cs * (1 - zt) ^ 2 - Bs + Bs * (Ju * (Ju + 1) - Jl * (Jl + 1)) - kq * 2 * (Cs * (1 - zt) - Bs) := by
  subst eElow
  ring

/-- With na − 2 + Bs/(2Cs) inserted for the sum of the Coriolis constants and na positive, the sum of the Q-branch spacings of the Nn−2 degenerate vibrations equals 2(Nn−na)Cs − (2Nn−3)Bs. -/
theorem q_branch_spacing_sum_from_coriolis_sum (Bs Cs Nn na : ℝ) (hBs : 0 < Bs) (hCs : 0 < Cs) (hNn : 0 < Nn) (hna : 0 < na) :
    2 * (Nn - 2) * (Cs - Bs) - 2 * Cs * (na - 2 + Bs / (2 * Cs)) = 2 * (Nn - na) * Cs - (2 * Nn - 3) * Bs := by
  field_simp
  ring

/-- For XY₃, with four atoms and one on the axis, the spacing-sum expression 2(Nn−na)Cs − (2Nn−3)Bs equals 6(Cs−Bs) + Bs. -/
theorem spacing_sum_formula_for_xy3 (Bs Cs : ℝ) (hBs : 0 < Bs) (hCs : 0 < Cs) :
    2 * (4 - 1) * Cs - (2 * 4 - 3) * Bs = 6 * (Cs - Bs) + Bs := by
  ring

/-- For CH₃X, with five atoms and two on the axis, the spacing-sum expression equals 6(Cs−Bs) − Bs. -/
theorem spacing_sum_formula_for_ch3x (Bs Cs : ℝ) (hBs : 0 < Bs) (hCs : 0 < Cs) :
    2 * (5 - 2) * Cs - (2 * 5 - 3) * Bs = 6 * (Cs - Bs) - Bs := by
  ring

/-- For equilateral X₃, with three atoms and none on the axis, the spacing-sum expression equals 6(Cs−Bs) + 3Bs. -/
theorem spacing_sum_formula_for_equilateral_x3 (Bs Cs : ℝ) (hBs : 0 < Bs) (hCs : 0 < Cs) :
    2 * (3 - 0) * Cs - (2 * 3 - 3) * Bs = 6 * (Cs - Bs) + 3 * Bs := by
  ring

/-- The expression −kq² + (kq+lq)²/2, which is the J-independent part of the rotational energy in units of Bs for the H₃⁺ values zt = −1 and Cs = Bs/2, equals lq² − (kq−lq)²/2. -/
theorem h3_plus_axial_energy_in_terms_of_k_minus_l (kq lq : ℝ) :
    (-kq ^ 2) + (kq + lq) ^ 2 / 2 = lq ^ 2 - (kq - lq) ^ 2 / 2 := by
  ring

/-- At fixed kq, the energy term Cs(kq − zt·lq)² for lq = +1 minus that for lq = −1 equals −4Cs·zt·kq. -/
theorem coriolis_splitting_at_fixed_k (Cs zt kq : ℝ) (hCs : 0 < Cs) :
    Cs * (kq - zt) ^ 2 - Cs * (kq + zt) ^ 2 = (-4) * Cs * zt * kq := by
  ring

end CoriolisConstantsOfAThreefoldSymmetric
